import Mathlib

/-!
# Roughening of an etched polycrystalline metal

A flat polycrystalline metal is etched in cycles, and its grains differ in etch per cycle. Grain boundaries along the depth form a Poisson process. For long correlation, the height variance is proportional to u − 1 + exp(−u), where u is the number of cycles divided by the correlation length in cycles.

In a model with two kinds of grain, the etch per cycle deviates from its mean by +s (kind +1) or −s (kind −1). Each new grain, like the first, has either kind with equal probability. A grain of kind +1 or −1 is still exposed after one more cycle with probability qa or qb; la is half the sum of these and ba half the difference qa − qb. The kind exposed is the same one cycle later with probability paa for +1 and pbb for −1. The sum of the kinds over three cycles has mean mean3 and mean square sq3.
-/

open Real

namespace RougheningOfAnEtchedPolycrystallineMetal

/-- The local growth exponent of the height variance, u times the derivative of ln(u − 1 + e⁻ᵘ) with respect to u, equals u(1 − e⁻ᵘ)/(u − 1 + e⁻ᵘ). -/
theorem local_growth_exponent_of_height_variance (u : ℝ) (hu : 0 < u) (hne : u - 1 + exp (-u) ≠ 0) :
    u * deriv (fun u ↦ log (u - 1 + exp (-u))) u = u * (1 - exp (-u)) / (u - 1 + exp (-u)) := by
  have hder : HasDerivAt (fun u ↦ log (u - 1 + exp (-u))) _ u :=
    (((hasDerivAt_id' _).sub_const 1).fun_add (hasDerivAt_id' _).fun_neg.exp).log hne
  rw [hder.deriv]
  ring

/-- For two kinds of grain, the height variance after three cycles in units of s², computed from the probabilities of all sequences of kinds, equals the sum of the covariances written with la and ba. -/
theorem three_cycle_variance_eq_covariance_sum (qa qb ba la paa pbb mean3 sq3 : ℝ) (hqa : 0 < qa) (hqb : 0 < qb) (hne : 1 - la ≠ 0)
    (eba : ba = (qa - qb) / 2) (ela : la = (qa + qb) / 2) (epaa : paa = (1 + qa) / 2)
    (epbb : pbb = (1 + qb) / 2)
    (emean3 : mean3 = (3 * paa ^ 2 + paa * (1 - paa) + (1 - paa) * (1 - pbb) - (1 - paa) * pbb - 3 * pbb ^ 2 - pbb * (1 - pbb) - (1 - pbb) * (1 - paa) + (1 - pbb) * paa) / 2)
    (esq3 : sq3 = (9 * paa ^ 2 + (1 - paa ^ 2) + 9 * pbb ^ 2 + (1 - pbb ^ 2)) / 2) :
    sq3 - mean3 ^ 2 = 1 + 2 * la * (1 - la ^ 2) / (1 - la) + (1 - ba ^ 2) * (1 + 2 * la) + 1 - (ba * (1 - la ^ 2) / (1 - la)) ^ 2 := by
  subst esq3 emean3 epbb epaa ela eba
  grind

end RougheningOfAnEtchedPolycrystallineMetal
